import Mathlib

/-!
# Melting line of a model one-component substance

A crystal and its melt, both of one component, are in equilibrium at common temperature, pressure and chemical potential. The model is in dimensionless units. At temperature T and pressure p, the chemical potential per atom is −T²/2 + 2p in the crystal and 5 − 3T²/2 + p in the melt. From dμ = −s dT + v dp, the crystal has entropy s = T and volume v = 2 per atom, and the melt has s = 3T and v = 1.

In the theorems, tt is the temperature, taken as positive, pt = 5 − tt² is the pressure on the melting line, and ut = 10 − 5tt²/2 is the chemical potential per atom on that line.
-/

open Real

namespace MeltingLineOfAModelOne

/-- At the melting-line pressure pt, the chemical potential of the crystal equals ut. -/
theorem crystal_chemical_potential_on_melting_line (tt pt ut : ℝ) (htt : 0 < tt) (ept : pt = 5 - tt ^ 2) (eut : ut = 10 - 5 * tt ^ 2 / 2) :
    (-tt ^ 2) / 2 + 2 * pt = ut := by
  subst eut ept
  ring

/-- At the melting-line pressure pt, the chemical potential of the melt equals ut. -/
theorem melt_chemical_potential_on_melting_line (tt pt ut : ℝ) (htt : 0 < tt) (ept : pt = 5 - tt ^ 2) (eut : ut = 10 - 5 * tt ^ 2 / 2) :
    5 - 3 * tt ^ 2 / 2 + pt = ut := by
  subst eut ept
  ring

/-- The derivative of the melting-line pressure with respect to temperature equals the entropy per atom of the melt minus that of the crystal, divided by the volume per atom of the melt minus that of the crystal. -/
theorem melting_line_slope_eq_entropy_diff_div_volume_diff (tt : ℝ) (htt : 0 < tt) :
    deriv (fun tt ↦ 5 - tt ^ 2) tt = (3 * tt - tt) / (1 - 2) := by
  have hder : HasDerivAt (fun tt ↦ 5 - tt ^ 2) _ tt :=
    ((hasDerivAt_id' _).fun_pow 2).const_sub 5
  rw [hder.deriv]
  ring

end MeltingLineOfAModelOne
